import Mathlib

/-!
# Co-adsorption of one-site and two-site precursors

A surface with N equivalent, well-mixed sites is dosed with two precursors at once. Both adsorb irreversibly: A takes one site per molecule, B takes two. In the rate equations, vt is the free fraction of the sites at time t, starting from 1 at time zero. Per initial site, A molecules adsorb at the rate a·vt and B molecules at the rate b·vt².

For single random events, r = b/a and x = (m − 1)/N, where m is the number of free sites. The next molecule is A with probability p = 1/(1 + r·x) and B with probability q = r·x/(1 + r·x), which is at most r/(1 + r). Let D be the expected number of A molecules still to adsorb from m free sites, minus that from m − 1. It is compared with f = p/(1 + q), which changes by at most 2r/N per step in m.
-/

open Real

namespace CoAdsorptionOfOneSiteAnd

/-- The free fraction v(t) = a·e^(−a·t)/(a + 2b·(1 − e^(−a·t))) satisfies the rate equation dv/dt = −a·v − 2b·v². -/
theorem free_fraction_satisfies_rate_equation (a b t vt : ℝ) (ha : 0 < a) (hb : 0 < b) (ht : 0 < t)
    (hne : a + 2 * b * (1 - exp ((-a) * t)) ≠ 0)
    (evt : vt = a * exp ((-a) * t) / (a + 2 * b * (1 - exp ((-a) * t)))) :
    deriv (fun t ↦ a * exp ((-a) * t) / (a + 2 * b * (1 - exp ((-a) * t)))) t = (-a) * vt - 2 * b * vt ^ 2 := by
  subst evt
  have hder : HasDerivAt (fun t ↦ a * exp ((-a) * t) / (a + 2 * b * (1 - exp ((-a) * t)))) _ t :=
    (((hasDerivAt_id' _).const_mul (-a)).exp.const_mul a).fun_div (((((hasDerivAt_id' _).const_mul (-a)).exp.const_sub 1).const_mul (2 * b)).const_add a) hne
  rw [hder.deriv]
  field_simp

/-- With the probabilities p for A and q for B, the comparison value f = p/(1 + q) equals 1/(1 + 2r·x). -/
theorem comparison_value_from_event_probabilities (r x : ℝ) (hr : 0 < r) (hx : 0 < x) :
    1 / (1 + r * x) / (1 + r * x / (1 + r * x)) = 1 / (1 + 2 * r * x) := by
  field_simp
  ring

/-- In units of 1/N, add the bound 2r² on |D − f| and the bound 2r on the change of f. Multiplying this sum by r/(1 + r), an upper bound on q, gives 2r² again. -/
theorem error_bound_reproduces_itself (r : ℝ) (hr : 0 < r) :
    r / (1 + r) * (2 * r ^ 2 + 2 * r) = 2 * r ^ 2 := by
  field_simp
  ring

end CoAdsorptionOfOneSiteAnd
